import Mathlib

/-!
# Polarisation stripes in a ferroelectric film without electrodes

A ferroelectric film of thickness L, without electrodes or free charge, forms stripes of polarisation along its normal z, alternating along x in the plane. The wavenumbers are k along x and q along z, and d is the phase along z. pol is the ferroelectric polarisation and pot the electric potential, both divided by the stripe's amplitude. e0 is the vacuum permittivity, a the in-plane relative permittivity, and b the background one along z.

In the linear equation αP − g ∂²P/∂x² = −∂φ/∂z for polarisation P and potential φ, g is the gradient coefficient. With q = π/L and b·q² negligible against a·k², the stability limit is −α = g·k² + π²/(e0·a·k²·L²), a gradient term plus a field term. ks is the natural wavenumber, which minimises this sum, and s is the ratio k/ks.
-/

open Real

namespace PolarisationStripesInAFerroelectricFilm

/-- The normal electric displacement of the stripe, pol − e0·b·∂pot/∂z, times sin(q·z + d) equals e0·a·k²/q times the potential times cos(q·z + d). -/
theorem normal_displacement_mul_sin_eq_potential_mul_cos (x z k q a b d e0 pol pot : ℝ) (hx : 0 < x) (hz : 0 < z) (hk : 0 < k) (hq : 0 < q)
    (ha : 0 < a) (hb : 0 < b) (hd : 0 < d) (he0 : 0 < e0)
    (epol : pol = cos (k * x) * cos (q * z + d))
    (epot : pot = q * cos (k * x) * sin (q * z + d) / (e0 * (a * k ^ 2 + b * q ^ 2))) :
    (pol - e0 * b * deriv (fun z ↦ q * cos (k * x) * sin (q * z + d) / (e0 * (a * k ^ 2 + b * q ^ 2))) z) * sin (q * z + d) = e0 * a * k ^ 2 / q * pot * cos (q * z + d) := by
  subst epot epol
  have hder : HasDerivAt (fun z ↦ q * cos (k * x) * sin (q * z + d) / (e0 * (a * k ^ 2 + b * q ^ 2))) _ z :=
    ((((hasDerivAt_id' _).const_mul q).add_const d).sin.const_mul (q * cos (k * x))).div_const (e0 * (a * k ^ 2 + b * q ^ 2))
  rw [hder.deriv]
  field_simp
  ring

/-- At s times the natural wavenumber ks, the gradient term and the field term add up to g·ks²·(s² + 1/s²). -/
theorem gradient_add_field_term_at_scaled_wavenumber (g a e0 L s ks : ℝ) (hg : 0 < g) (ha : 0 < a) (he0 : 0 < e0) (hL : 0 < L) (hs : 0 < s)
    (eks : ks = √(π / (L * √(e0 * a * g)))) :
    g * (s * ks) ^ 2 + π ^ 2 / (e0 * a * (s * ks) ^ 2 * L ^ 2) = g * ks ^ 2 * (s ^ 2 + 1 / s ^ 2) := by
  subst eks
  grind

end PolarisationStripesInAFerroelectricFilm
